import Mathlib

/-!
# Return exchange of ¹⁸O in a silica plate: first corrections as derivatives

A silica plate, at first free of ¹⁸O, has pure ¹⁸O₂ gas on both sides. Dissolved O₂ of uniform concentration C diffuses with diffusivity D. Each of its atoms swaps places with network atoms (N_O per volume) at rate k, and network atoms move by these swaps alone. The ¹⁸O fraction of the molecules is quasi-steady and equals 1 at the faces.

In units of √(D/k), l is half the plate thickness and y the distance from the midplane. The scaled time is θ = 2Ckt/N_O. If no label returned from the network, the molecular fraction would be gz. With return, the molecular fraction is gz + gone·θ + … and the network fraction is gz·θ + ftwo·θ² + …. The symbol br stands for l tanh l − y tanh y.
-/

open Real

namespace ReturnExchangeOfOInA

/-- The coefficient gone of θ in the molecular fraction is minus the derivative, with respect to w at w = 0, of the no-return molecular profile for the swap rate k(1 + w), at fixed position and plate thickness. -/
theorem molecular_correction_eq_neg_deriv_in_relative_swap_rate_increase (y l br gz gone : ℝ) (hy : 0 < y) (hl : 0 < l) (ebr : br = l * tanh l - y * tanh y)
    (egz : gz = cosh y / cosh l) (egone : gone = gz * br / 2) :
    -deriv (fun w ↦ cosh (y * √(1 + w)) / cosh (l * √(1 + w))) 0 = gone := by
  subst egone egz ebr
  have hder : HasDerivAt (fun w ↦ cosh (y * √(1 + w)) / cosh (l * √(1 + w))) _ 0 :=
    ((((hasDerivAt_id' _).const_add 1).sqrt (by positivity)).const_mul y).cosh.fun_div ((((hasDerivAt_id' _).const_add 1).sqrt (by positivity)).const_mul l).cosh (by positivity)
  rw [hder.deriv]
  simp only [Real.sinh_eq, Real.cosh_eq, Real.tanh_eq_sinh_div_cosh]
  field_simp
  ring

/-- The coefficient ftwo of θ² in the network fraction is half the derivative, with respect to w at w = 0, of the network fraction's Laplace transform in θ divided by w². Here w is the reciprocal of the transform variable. -/
theorem network_correction_eq_half_deriv_of_laplace_transform_div_sq (y l br gz ftwo : ℝ) (hy : 0 < y) (hl : 0 < l) (hne : (1 + 0) * cosh (l / √(1 + 0)) ≠ 0)
    (hne1 : √(1 + 0) ≠ 0) (ebr : br = l * tanh l - y * tanh y) (egz : gz = cosh y / cosh l)
    (eftwo : ftwo = gz * (br / 4 - 1 / 2)) :
    deriv (fun w ↦ cosh (y / √(1 + w)) / ((1 + w) * cosh (l / √(1 + w)))) 0 / 2 = ftwo := by
  subst eftwo egz ebr
  have hder : HasDerivAt (fun w ↦ cosh (y / √(1 + w)) / ((1 + w) * cosh (l / √(1 + w)))) _ 0 :=
    ((hasDerivAt_const _ y).fun_div (((hasDerivAt_id' _).const_add 1).sqrt (by positivity)) (by positivity)).cosh.fun_div (((hasDerivAt_id' _).const_add 1).fun_mul ((hasDerivAt_const _ l).fun_div (((hasDerivAt_id' _).const_add 1).sqrt (by positivity)) (by positivity)).cosh) (by positivity)
  rw [hder.deriv]
  simp only [Real.sinh_eq, Real.cosh_eq, Real.tanh_eq_sinh_div_cosh]
  field_simp
  ring

end ReturnExchangeOfOInA
